import Mathlib

/-!
# Fluorescence polarisation of a J = 1/2 → J′ = 3/2 line and the effect of underestimating its alignment

The Ba⁺ 455 nm line is modelled as ²S₁/₂ → ²P₃/₂ in LS coupling. Premises: an unpolarised lower level, single-photon electric-dipole scattering, no static fields or collisions, flat excitation spectrum, time-integrated detection without hyperfine resolution, and upper splittings far exceeding the natural width. Light travelling along x, polarised along z, excites the ions. Fluorescence along y, behind a linear analyser at angle θ to z, has the signal N(θ) ∝ 1 + w(3cos²θ − 1), taken here as given. The polarisation is P = (N(0) − N(π/2))/(N(0) + N(π/2)).

The symbol w is the alignment coefficient W times the hyperfine depolarisation factor (1 without nuclear spin). W is 1/2 for J′ = 3/2 and 0 for J′ = 1/2. Their mean, with population weights 2/3 and 1/3 respectively, is 1/3. Wrongly using this mean for J′ = 3/2 replaces w by 2w/3.
-/

open Real

namespace FluorescencePolarisationOfAJJ

/-- For w > 0, the signal N(θ) = 1 + w(3cos²θ − 1), with N(0) + N(π/2) nonzero, has the polarisation P = 3w/(2 + w). -/
theorem polarisation_from_analyser_signal (w : ℝ) (hw : 0 < w)
    (hne : 1 + w * (3 * (cos 0) ^ 2 - 1) + (1 + w * (3 * (cos (π / 2)) ^ 2 - 1)) ≠ 0) :
    (1 + w * (3 * (cos 0) ^ 2 - 1) - (1 + w * (3 * (cos (π / 2)) ^ 2 - 1))) / (1 + w * (3 * (cos 0) ^ 2 - 1) + (1 + w * (3 * (cos (π / 2)) ^ 2 - 1))) = 3 * w / (2 + w) := by
  simp
  ring

/-- For w > 0, replacing w by 2w/3 in P = 3w/(2 + w) gives a value P_wrong with the relative shortfall 1 − P_wrong/P = 1/(3 + w). -/
theorem relative_polarisation_shortfall_for_two_thirds_alignment (w : ℝ) (hw : 0 < w) :
    1 - 3 * (2 * w / 3) / (2 + 2 * w / 3) / (3 * w / (2 + w)) = 1 / (3 + w) := by
  field_simp
  ring

end FluorescencePolarisationOfAJJ
